import Mathlib

/-!
# A three-parameter model of the nonlocal correlation energy under uniform density scaling

F(λ) is the nonlocal van der Waals correlation contribution to an atomisation energy, with the density scaled uniformly by γ=1/λ; lam is the coupling constant λ. Assume F is linear in the local wave number's correlation term, proportional to λε_c(λr_s), with local-density correlation energy per electron ε_c=−A/(B+r_s) and one effective u=r_s/B (r_s is the Wigner–Seitz radius). Then F=f0+cc·sh, where sh=(1+u)λ/(1+uλ), f0 is the exchange-alone value and cc the correlation part of F(1). Wm is W(λ)=d(λ²F)/dλ, the nonlocal share of the correlation part of the electron repulsion; F(1)−W(1) is the kinetic share. The symbol g means B in the first theorem and γ as a differentiation variable. z1, z2, z3 are readings of F at λ=1/2, 1, 2, or the readings' errors when multiplied by w1, w2, w3, their coefficients in the first-order error of f0.
-/

open Real

namespace AThreeParameterModelOfThe

/-- With r_s = uB, the ratio λ(B + r_s)/(B + λr_s) of the correlation term at coupling λ to its value at λ = 1 equals (1 + u)λ/(1 + uλ). -/
theorem correlation_term_scaling_factor (g lam u sh : ℝ) (hg : 0 < g) (hlam : 0 < lam) (hu : 0 < u)
    (esh : sh = (1 + u) * lam / (1 + u * lam)) :
    lam * (g + u * g) / (g + lam * u * g) = sh := by
  subst esh
  field_simp

/-- In the model, the derivative of λ²F with respect to λ is W(λ) = 2λ·f0 + cc(1 + u)λ²(3 + 2uλ)/(1 + uλ)². -/
theorem nonlocal_coupling_constant_curve (lam u f0 cc Wm : ℝ) (hlam : 0 < lam) (hu : 0 < u)
    (eWm : Wm = 2 * lam * f0 + cc * (1 + u) * lam ^ 2 * (3 + 2 * u * lam) / (1 + u * lam) ^ 2) :
    deriv (fun lam ↦ lam ^ 2 * (f0 + cc * ((1 + u) * lam / (1 + u * lam)))) lam = Wm := by
  subst eWm
  have hder : HasDerivAt (fun lam ↦ lam ^ 2 * (f0 + cc * ((1 + u) * lam / (1 + u * lam)))) _ lam :=
    ((hasDerivAt_id' _).fun_pow 2).fun_mul (((((hasDerivAt_id' _).const_mul (1 + u)).fun_div (((hasDerivAt_id' _).const_mul u).const_add 1) (by positivity)).const_mul cc).const_add f0)
  rw [hder.deriv]
  field_simp
  ring

/-- In the model, the derivative of F(1/γ) with respect to γ at γ = 1, minus F(1), equals the kinetic share F(1) − W(1). -/
theorem kinetic_share_from_scaling_derivative (u f0 cc : ℝ) (hu : 0 < u) :
    deriv (fun g ↦ f0 + cc * ((1 + u) * (1 / g) / (1 + u * (1 / g)))) 1 - (f0 + cc * ((1 + u) * 1 / (1 + u * 1))) = f0 + cc * ((1 + u) * 1 / (1 + u * 1)) - (2 * 1 * f0 + cc * (1 + u) * 1 ^ 2 * (3 + 2 * u * 1) / (1 + u * 1) ^ 2) := by
  have hder : HasDerivAt (fun g ↦ f0 + cc * ((1 + u) * (1 / g) / (1 + u * (1 / g)))) _ 1 :=
    (((((hasDerivAt_const _ 1).fun_div (hasDerivAt_id' _) (by positivity)).const_mul (1 + u)).fun_div ((((hasDerivAt_const _ 1).fun_div (hasDerivAt_id' _) (by positivity)).const_mul u).const_add 1) (by positivity)).const_mul cc).const_add f0
  rw [hder.deriv]
  field_simp
  ring

/-- The kinetic share F(1) − W(1) of the model equals −(f0 + cc) − cc/(1 + u). -/
theorem kinetic_share_closed_form (u f0 cc : ℝ) (hu : 0 < u) :
    f0 + cc * ((1 + u) * 1 / (1 + u * 1)) - (2 * 1 * f0 + cc * (1 + u) * 1 ^ 2 * (3 + 2 * u * 1) / (1 + u * 1) ^ 2) = (-(f0 + cc)) - cc / (1 + u) := by
  field_simp
  ring

/-- The model difference F(1) − F(1/2) equals cc/(2 + u), independent of f0. -/
theorem difference_between_couplings_one_and_half (u f0 cc : ℝ) (hu : 0 < u) :
    f0 + cc * ((1 + u) * 1 / (1 + u * 1)) - (f0 + cc * ((1 + u) * (1 / 2) / (1 + u * (1 / 2)))) = cc / (2 + u) := by
  field_simp
  ring

/-- The model difference F(2) − F(1) equals cc/(1 + 2u), independent of f0. -/
theorem difference_between_couplings_two_and_one (u f0 cc : ℝ) (hu : 0 < u) :
    f0 + cc * ((1 + u) * 2 / (1 + u * 2)) - (f0 + cc * ((1 + u) * 1 / (1 + u * 1))) = cc / (1 + 2 * u) := by
  field_simp
  ring

/-- For positive readings with differences D₁ = z2 − z1 and D₂ = z3 − z2, take u = (2D₁ − D₂)/(2D₂ − D₁), cc = 3D₁D₂/(2D₂ − D₁) and f0 = z2 − cc. If the denominators are nonzero, the model then gives F(1/2) = z1. -/
theorem inversion_reproduces_reading_at_half (z1 z2 z3 : ℝ) (hz1 : 0 < z1) (hz2 : 0 < z2) (hz3 : 0 < z3)
    (hne : 2 * (z3 - z2) - (z2 - z1) ≠ 0)
    (hne1 : 1 + (2 * (z2 - z1) - (z3 - z2)) / (2 * (z3 - z2) - (z2 - z1)) * (1 / 2) ≠ 0) :
    z2 - 3 * (z2 - z1) * (z3 - z2) / (2 * (z3 - z2) - (z2 - z1)) + 3 * (z2 - z1) * (z3 - z2) / (2 * (z3 - z2) - (z2 - z1)) * (1 + (2 * (z2 - z1) - (z3 - z2)) / (2 * (z3 - z2) - (z2 - z1))) * (1 / 2) / (1 + (2 * (z2 - z1) - (z3 - z2)) / (2 * (z3 - z2) - (z2 - z1)) * (1 / 2)) = z1 := by
  grind

/-- For positive readings with differences D₁ = z2 − z1 and D₂ = z3 − z2, take u = (2D₁ − D₂)/(2D₂ − D₁), cc = 3D₁D₂/(2D₂ − D₁) and f0 = z2 − cc. If the denominators are nonzero, the model then gives F(2) = z3. -/
theorem inversion_reproduces_reading_at_two (z1 z2 z3 : ℝ) (hz1 : 0 < z1) (hz2 : 0 < z2) (hz3 : 0 < z3)
    (hne : 2 * (z3 - z2) - (z2 - z1) ≠ 0)
    (hne1 : 1 + (2 * (z2 - z1) - (z3 - z2)) / (2 * (z3 - z2) - (z2 - z1)) * 2 ≠ 0) :
    z2 - 3 * (z2 - z1) * (z3 - z2) / (2 * (z3 - z2) - (z2 - z1)) + 3 * (z2 - z1) * (z3 - z2) / (2 * (z3 - z2) - (z2 - z1)) * (1 + (2 * (z2 - z1) - (z3 - z2)) / (2 * (z3 - z2) - (z2 - z1))) * 2 / (1 + (2 * (z2 - z1) - (z3 - z2)) / (2 * (z3 - z2) - (z2 - z1)) * 2) = z3 := by
  grind

/-- At fixed λ, f0 and cc, the derivative of F with respect to u is cc·λ(1 − λ)/(1 + uλ)². -/
theorem model_derivative_with_respect_to_u (lam u f0 cc : ℝ) (hlam : 0 < lam) (hu : 0 < u) :
    deriv (fun u ↦ f0 + cc * ((1 + u) * lam / (1 + u * lam))) u = cc * lam * (1 - lam) / (1 + u * lam) ^ 2 := by
  have hder : HasDerivAt (fun u ↦ f0 + cc * ((1 + u) * lam / (1 + u * lam))) _ u :=
    (((((hasDerivAt_id' _).const_add 1).mul_const lam).fun_div (((hasDerivAt_id' _).mul_const lam).const_add 1) (by positivity)).const_mul cc).const_add f0
  rw [hder.deriv]
  ring

/-- For positive reading errors z1, z2, z3, the Lagrange interpolation expression for the first-order error of F, evaluated at λ = 0 where F = f0, equals w1·z1 + w2·z2 + w3·z3 with w1 = 2(2 + u)²/3, w2 = −2(1 + u)² and w3 = (1 + 2u)²/3. -/
theorem error_coefficients_of_exchange_alone_value (u z1 z2 z3 w1 w2 w3 : ℝ) (hu : 0 < u) (hz1 : 0 < z1) (hz2 : 0 < z2) (hz3 : 0 < z3)
    (hne : (1 + u * 0) ^ 2 ≠ 0) (ew1 : w1 = 2 * (2 + u) ^ 2 / 3)
    (ew2 : w2 = (-2) * (1 + u) ^ 2) (ew3 : w3 = (1 + 2 * u) ^ 2 / 3) :
    4 / 3 * (0 - 1) * (0 - 2) * (1 + u / 2) ^ 2 / (1 + u * 0) ^ 2 * z1 + (-2) * (0 - 1 / 2) * (0 - 2) * (1 + u) ^ 2 / (1 + u * 0) ^ 2 * z2 + 2 / 3 * (0 - 1 / 2) * (0 - 1) * (1 + 2 * u) ^ 2 / (1 + u * 0) ^ 2 * z3 = w1 * z1 + w2 * z2 + w3 * z3 := by
  subst ew3 ew2 ew1
  ring

/-- At λ = 1/4 the model gives F = f0 + cc(1 + u)/(4 + u). -/
theorem model_prediction_at_quarter_coupling (u f0 cc : ℝ) (hu : 0 < u) :
    f0 + cc * ((1 + u) * (1 / 4) / (1 + u * (1 / 4))) = f0 + cc * (1 + u) / (4 + u) := by
  field_simp

/-- The parabola through positive readings z1, z2, z3 at λ = 1/2, 1, 2, written with the Lagrange interpolation weights at u = 0, takes the value 7·z1/4 − 7·z2/8 + z3/8 at λ = 1/4. -/
theorem parabola_prediction_at_quarter_coupling (z1 z2 z3 : ℝ) (hz1 : 0 < z1) (hz2 : 0 < z2) (hz3 : 0 < z3)
    (hne : (1 + 0 * (1 / 4)) ^ 2 ≠ 0) :
    4 / 3 * (1 / 4 - 1) * (1 / 4 - 2) * (1 + 0 / 2) ^ 2 / (1 + 0 * (1 / 4)) ^ 2 * z1 + (-2) * (1 / 4 - 1 / 2) * (1 / 4 - 2) * (1 + 0) ^ 2 / (1 + 0 * (1 / 4)) ^ 2 * z2 + 2 / 3 * (1 / 4 - 1 / 2) * (1 / 4 - 1) * (1 + 2 * 0) ^ 2 / (1 + 0 * (1 / 4)) ^ 2 * z3 = 7 * z1 / 4 - 7 * z2 / 8 + z3 / 8 := by
  ring

end AThreeParameterModelOfThe
